import Mathlib

/-!
# Two algebraic identities for the Landen transformation and the arithmetic-geometric mean

The complete elliptic integrals K and E of modulus k, with 0 < k < 1 and complementary modulus k′ = √(1 − k²), can be computed by repeating the descending Landen transformation. One step replaces k by k₁ = (1 − k′)/(1 + k′), so that k′ = (1 − k₁)/(1 + k₁). In the first theorem, q is the lowered modulus k₁.

Repeating the step corresponds to the arithmetic-geometric mean iteration a₀ = 1, b₀ = k′, aₙ₊₁ = (aₙ + bₙ)/2, bₙ₊₁ = √(aₙbₙ), with cₙ² = aₙ² − bₙ². In the second theorem, aa is aₙ and bb is bₙ, so (aa + bb)/2 is aₙ₊₁. The combination aₙ² − 2aₙ₊₁² + aₙbₙ occurs as the coefficient of K in the derivation of the series for E/K. The numbers q, aa and bb are assumed positive.
-/

open Real

namespace TwoAlgebraicIdentitiesForTheLanden

/-- For q > 0, 1 − ((1 − q)/(1 + q))² = 4q/(1 + q)². With q = k₁ and k′ = (1 − k₁)/(1 + k₁), this expresses the squared modulus k² = 1 − k′² as 4k₁/(1 + k₁)². -/
theorem modulus_sq_in_terms_of_lowered_modulus (q : ℝ) (hq : 0 < q) :
    1 - ((1 - q) / (1 + q)) ^ 2 = 4 * q / (1 + q) ^ 2 := by
  field_simp
  ring

/-- For positive aₙ and bₙ with arithmetic mean aₙ₊₁, the combination aₙ² − 2aₙ₊₁² + aₙbₙ equals (aₙ² − bₙ²)/2, that is, cₙ²/2. -/
theorem agm_step_combination_eq_half_difference_of_squares (aa bb : ℝ) (haa : 0 < aa) (hbb : 0 < bb) :
    aa ^ 2 - 2 * ((aa + bb) / 2) ^ 2 + aa * bb = (aa ^ 2 - bb ^ 2) / 2 := by
  ring

end TwoAlgebraicIdentitiesForTheLanden
